import Mathlib

/-!
# Capture and emission by a single oxide trap during a gate-voltage sweep

A single trap in a transistor's gate oxide switches between empty and filled, at random and without memory. Its electron capture and emission rates are assumed to be k_c = exp(u/v)/tt and k_e = exp(−u/w)/tt. Here u is the gate voltage minus the voltage at which both rates equal 1/tt, and tt is the trap's time constant. The voltage changes v and w alter the capture and emission rates, respectively, by a factor e. The gate is ramped up or down at constant speed rr; v, w, tt and rr are positive.

The upward ramp starts at u → −∞ with the trap empty, and Sup is the probability that no capture has occurred on reaching u. The downward ramp starts at u → +∞ with the trap filled, and Sdn is the probability that no emission has occurred on reaching u. The expressions for Sup and Sdn are taken as hypotheses.
-/

open Real

namespace CaptureAndEmissionByASingle

/-- On the upward ramp, the probability of no capture so far, Sup = exp(−(v/(rr·tt))·exp(u/v)), satisfies dSup/du = −(k_c/rr)·Sup. -/
theorem no_capture_probability_satisfies_rate_equation (u v rr tt Sup : ℝ) (hv : 0 < v) (hrr : 0 < rr) (htt : 0 < tt)
    (eSup : Sup = exp ((-v) / (rr * tt) * exp (u / v))) :
    deriv (fun u ↦ exp ((-v) / (rr * tt) * exp (u / v))) u = (-exp (u / v)) / (rr * tt) * Sup := by
  subst eSup
  have hder : HasDerivAt (fun u ↦ exp ((-v) / (rr * tt) * exp (u / v))) _ u :=
    (((hasDerivAt_id' _).div_const v).exp.const_mul ((-v) / (rr * tt))).exp
  rw [hder.deriv]
  field_simp

/-- On the downward ramp, the probability of no emission so far, Sdn = exp(−(w/(rr·tt))·exp(−u/w)), satisfies dSdn/du = +(k_e/rr)·Sdn. -/
theorem no_emission_probability_satisfies_rate_equation (u w rr tt Sdn : ℝ) (hw : 0 < w) (hrr : 0 < rr) (htt : 0 < tt)
    (eSdn : Sdn = exp ((-w) / (rr * tt) * exp ((-u) / w))) :
    deriv (fun u ↦ exp ((-w) / (rr * tt) * exp ((-u) / w))) u = exp ((-u) / w) / (rr * tt) * Sdn := by
  subst eSdn
  have hder : HasDerivAt (fun u ↦ exp ((-w) / (rr * tt) * exp ((-u) / w))) _ u :=
    (((hasDerivAt_id' _).fun_neg.div_const w).exp.const_mul ((-w) / (rr * tt))).exp
  rw [hder.deriv]
  field_simp

/-- The derivative of ln(k_c/k_e), the logarithm of the ratio of capture rate to emission rate, with respect to the gate-voltage offset u is the constant 1/v + 1/w. -/
theorem slope_of_log_capture_to_emission_ratio (u v w tt : ℝ) (hv : 0 < v) (hw : 0 < w) (htt : 0 < tt) :
    deriv (fun u ↦ log (exp (u / v) / tt / (exp ((-u) / w) / tt))) u = 1 / v + 1 / w := by
  have hder : HasDerivAt (fun u ↦ log (exp (u / v) / tt / (exp ((-u) / w) / tt))) _ u :=
    ((((hasDerivAt_id' _).div_const v).exp.div_const tt).fun_div (((hasDerivAt_id' _).fun_neg.div_const w).exp.div_const tt) (by positivity)).log (by positivity)
  rw [hder.deriv]
  field_simp
  ring

end CaptureAndEmissionByASingle
